import Mathlib

/-!
# Depolarisation from a slow linewidth variation in a grating

Light reflects from a line grating that does not cross-polarise and whose line width varies slowly across the spot. Each patch reflects like an infinite grating of one width, with reflection coefficients r_p and r_s, and the patches add incoherently. ⟨·⟩ averages over widths, weighted by incident power.

Ap = ⟨|r_p|²⟩ and Bs = ⟨|r_s|²⟩; zr and zi are the real and imaginary parts of ⟨r_p r_s*⟩. The normalised Mueller elements are N = (Bs − Ap)/(Ap + Bs), C = 2·zr/(Ap + Bs) and S = 2·zi/(Ap + Bs). The depolarisation is D = 1 − (N² + C² + S²).

To leading order in the width's standard deviation σ, D = σ²G, where G = 4ψ′² + sin²(2ψ)·Δ′² and primes denote derivatives of the ellipsometric angles ψ, Δ with respect to width, at the mean width. Dv stands for D and Gv for G.
-/

open Real

namespace DepolarisationFromASlowLinewidthVariation

/-- For positive Ap, Bs, zr and zi, the depolarisation 1 − (N² + C² + S²) equals 4(Ap·Bs − zr² − zi²)/(Ap + Bs)². -/
theorem depolarisation_in_terms_of_averaged_reflection_coefficients (Ap Bs zr zi : ℝ) (hAp : 0 < Ap) (hBs : 0 < Bs) (hzr : 0 < zr) (hzi : 0 < zi) :
    1 - ((Bs - Ap) ^ 2 + 4 * zr ^ 2 + 4 * zi ^ 2) / (Ap + Bs) ^ 2 = 4 * (Ap * Bs - zr ^ 2 - zi ^ 2) / (Ap + Bs) ^ 2 := by
  field_simp
  ring

/-- For positive D and G, the leading-order width spread σ = √(D/G) has derivative 1/(2Gσ) with respect to the depolarisation D at fixed G. -/
theorem derivative_of_width_spread_with_respect_to_depolarisation (Dv Gv : ℝ) (hDv : 0 < Dv) (hGv : 0 < Gv) :
    deriv (fun Dv ↦ √(Dv / Gv)) Dv = 1 / (2 * Gv * √(Dv / Gv)) := by
  have hder : HasDerivAt (fun Dv ↦ √(Dv / Gv)) _ Dv :=
    ((hasDerivAt_id' _).div_const Gv).sqrt (by positivity)
  rw [hder.deriv]
  ring

end DepolarisationFromASlowLinewidthVariation
